import Mathlib

/-!
# Polarisation charge in graded AlGaN films

An AlGaN film is graded along its growth direction z from Al fraction 0 at the bottom to X at the top. Its polarisation P along z depends on position only through the local Al fraction x, with P(x) − P(0) = A·x + B·x². The coefficients A and B and the top Al fraction X are positive. The bound charge density is −dP/dz, and w is the height above the bottom divided by the film thickness.

Two grades appear. The uniform-charge profile, for which the bound charge density is constant, is x = (−A + √(A² + 4B(AX + BX²)w))/(2B). The linear grade is x = X·w.
-/

open Real

namespace PolarisationChargeInGradedAlganFilms

/-- At half the film thickness, the Al fraction of the uniform-charge profile is (s − A)/(2B), where s is the root mean square of the slopes dP/dx at the two ends of the film, A and A + 2BX. -/
theorem uniform_charge_mid_composition_eq_rms_slope (A B X : ℝ) (hA : 0 < A) (hB : 0 < B) (hX : 0 < X) :
    ((-A) + √(A ^ 2 + 4 * B * (A * X + B * X ^ 2) * (1 / 2))) / (2 * B) = (√((A ^ 2 + (A + 2 * B * X) ^ 2) / 2) - A) / (2 * B) := by
  ring

/-- In the linear grade, the derivative of the polarisation with respect to w, and with it the bound charge density, is 1 + 2BX/A times as large at the top of the film as at the bottom. -/
theorem linear_grade_end_charge_ratio (A B X : ℝ) (hA : 0 < A) (hB : 0 < B) (hX : 0 < X)
    (hne : deriv (fun w ↦ A * X * w + B * (X * w) ^ 2) 0 ≠ 0) :
    deriv (fun w ↦ A * X * w + B * (X * w) ^ 2) 1 / deriv (fun w ↦ A * X * w + B * (X * w) ^ 2) 0 = 1 + 2 * B * X / A := by
  have hder1 : HasDerivAt (fun w ↦ A * X * w + B * (X * w) ^ 2) _ 1 :=
    ((hasDerivAt_id' _).const_mul (A * X)).fun_add ((((hasDerivAt_id' _).const_mul X).fun_pow 2).const_mul B)
  have hder2 : HasDerivAt (fun w ↦ A * X * w + B * (X * w) ^ 2) _ 0 :=
    ((hasDerivAt_id' _).const_mul (A * X)).fun_add ((((hasDerivAt_id' _).const_mul X).fun_pow 2).const_mul B)
  rw [hder1.deriv, hder2.deriv]
  field_simp
  ring

end PolarisationChargeInGradedAlganFilms
